import Mathlib

/-!
# Diameter law for supply-limited Ni–InGaAs growth along a nanowire

Nickel diffuses from a source along the reacted segment of a round InGaAs nanowire and forms Ni–InGaAs at a flat front. The segment has length L and constant diameter d; x is the distance from the source and t the time. The mobile nickel concentration is assumed to be Cs at the source and zero at the front, with negligible accumulation, so its profile is linear. Nickel takes two parallel paths sharing this profile: the cross-section πd²/4, with volume diffusivity Dv, and a surface layer of thickness dl and area dl·πd, with surface diffusivity Ds. Nb is the nickel bound per unit reacted volume; all concentrations are numbers per volume. Llaw = √((2·Cs/Nb)·(Dv + 4·dl·Ds/d)·t) is the length given by the growth law, and q is the inverse diameter 1/d. All quantities are positive.
-/

open Real

namespace DiameterLawForSupplyLimitedNi

/-- For the linear profile Cs·(1 − x/L), the diffusion current through the cross-section and the surface layer together equals (πd²/4)·(Cs/L)·(Dv + 4·dl·Ds/d), independent of x. -/
theorem nickel_current_of_linear_profile (d x L Cs Dv Ds dl : ℝ) (hd : 0 < d) (hx : 0 < x) (hL : 0 < L) (hCs : 0 < Cs)
    (hDv : 0 < Dv) (hDs : 0 < Ds) (hdl : 0 < dl) :
    (-deriv (fun x ↦ Cs * (1 - x / L)) x) * (Dv * π * d ^ 2 / 4 + Ds * dl * π * d) = π * d ^ 2 / 4 * Cs / L * (Dv + 4 * dl * Ds / d) := by
  have hder : HasDerivAt (fun x ↦ Cs * (1 - x / L)) _ x :=
    (((hasDerivAt_id' _).div_const L).const_sub 1).const_mul Cs
  rw [hder.deriv]
  field_simp

/-- The length Llaw satisfies the nickel balance at the front: the binding rate, Nb·πd²/4 times the time derivative of Llaw, equals the supplied current (Cs/Llaw)·(Dv·πd²/4 + Ds·dl·πd). -/
theorem growth_law_satisfies_nickel_balance (d t Cs Nb Dv Ds dl Llaw : ℝ) (hd : 0 < d) (ht : 0 < t) (hCs : 0 < Cs) (hNb : 0 < Nb)
    (hDv : 0 < Dv) (hDs : 0 < Ds) (hdl : 0 < dl)
    (eLlaw : Llaw = √(2 * Cs / Nb * (Dv + 4 * dl * Ds / d) * t)) :
    Nb * π * d ^ 2 / 4 * deriv (fun t ↦ √(2 * Cs / Nb * (Dv + 4 * dl * Ds / d) * t)) t = Cs / Llaw * (Dv * π * d ^ 2 / 4 + Ds * dl * π * d) := by
  subst eLlaw
  have hder : HasDerivAt (fun t ↦ √(2 * Cs / Nb * (Dv + 4 * dl * Ds / d) * t)) _ t :=
    ((hasDerivAt_id' _).const_mul (2 * Cs / Nb * (Dv + 4 * dl * Ds / d))).sqrt (by positivity)
  rw [hder.deriv]
  field_simp

/-- The slope of Llaw²/t = (2·Cs/Nb)·(Dv + 4·dl·Ds·q) against q, divided by 4·Cs·dl/Nb, equals 2·Ds, twice the true surface diffusivity. This divisor is the factor multiplying Ds in the slope when the perimeter-to-area ratio is wrongly taken as 2/d instead of 4/d. -/
theorem slope_read_with_wrong_perimeter_ratio_doubles_surface_diffusivity (Cs Nb Dv Ds dl q : ℝ) (hCs : 0 < Cs) (hNb : 0 < Nb) (hDv : 0 < Dv) (hDs : 0 < Ds)
    (hdl : 0 < dl) (hq : 0 < q) :
    deriv (fun q ↦ 2 * Cs / Nb * (Dv + 4 * dl * Ds * q)) q / (4 * Cs * dl / Nb) = 2 * Ds := by
  have hder : HasDerivAt (fun q ↦ 2 * Cs / Nb * (Dv + 4 * dl * Ds * q)) _ q :=
    (((hasDerivAt_id' _).const_mul (4 * dl * Ds)).const_add Dv).const_mul (2 * Cs / Nb)
  rw [hder.deriv]
  field_simp

end DiameterLawForSupplyLimitedNi
